import Mathlib

/-!
# Depleted MOSFET film: surface potentials, sheet charges and surface generation

A fully depleted p-type transistor film has uniform acceptor doping, an electron sheet at its front surface and a hole sheet at its back. The problem is one-dimensional, with x measured from the front; charges and capacitances are per area.

Film: thickness ts, permittivity es, magnitude rho of the acceptor charge density, front and back surface potentials psi1 and P2. Front and back oxide capacitances are C1 and Cb; V1 and Vb are the gate voltages minus their flat-band voltages. Qp is the hole charge, Qch the magnitude of the electron charge.

Back-interface generation follows the Shockley–Read–Hall law for one trap level at vanishing electron density. nis is the intrinsic density, n1 and nis²/n1 are the trap level's electron and hole parameters, sn and sp the electron and hole capture velocities, ps the interface hole density. The surface generation velocity is ssurf, and szero at ps = 0.
-/

open Real

namespace DepletedMosfetFilmSurfacePotentialsSheet

/-- At x = ts, the quadratic potential profile of the depleted film takes the value P2, the back surface potential. -/
theorem film_potential_at_back_interface (ts es rho psi1 Vb Cb Qp P2 : ℝ) (hts : 0 < ts) (hes : 0 < es) (hrho : 0 < rho)
    (hpsi1 : 0 < psi1) (hVb : 0 < Vb) (hCb : 0 < Cb) (hQp : 0 < Qp)
    (eP2 : P2 = (Cb * Vb + es / ts * psi1 - rho * ts / 2 + Qp) / (es / ts + Cb)) :
    psi1 + ((Cb * Vb + es / ts * psi1 - rho * ts / 2 + Qp) / (es / ts + Cb) - psi1) * ts / ts - rho * ts * (ts - ts) / (2 * es) = P2 := by
  subst eP2
  field_simp
  ring

/-- At the back interface, the film permittivity times the potential slope, minus the back-oxide capacitance times the voltage Vb − P2, equals the hole sheet charge. -/
theorem gauss_law_at_back_interface (ts es rho psi1 Vb Cb Qp P2 : ℝ) (hts : 0 < ts) (hes : 0 < es) (hrho : 0 < rho)
    (hpsi1 : 0 < psi1) (hVb : 0 < Vb) (hCb : 0 < Cb) (hQp : 0 < Qp)
    (eP2 : P2 = (Cb * Vb + es / ts * psi1 - rho * ts / 2 + Qp) / (es / ts + Cb)) :
    es * deriv (fun x ↦ psi1 + ((Cb * Vb + es / ts * psi1 - rho * ts / 2 + Qp) / (es / ts + Cb) - psi1) * x / ts - rho * x * (ts - x) / (2 * es)) ts - Cb * (Vb - P2) = Qp := by
  subst eP2
  have hder : HasDerivAt (fun x ↦ psi1 + ((Cb * Vb + es / ts * psi1 - rho * ts / 2 + Qp) / (es / ts + Cb) - psi1) * x / ts - rho * x * (ts - x) / (2 * es)) _ ts :=
    ((((hasDerivAt_id' _).const_mul ((Cb * Vb + es / ts * psi1 - rho * ts / 2 + Qp) / (es / ts + Cb) - psi1)).div_const ts).const_add psi1).fun_sub ((((hasDerivAt_id' _).const_mul rho).fun_mul ((hasDerivAt_id' _).const_sub ts)).div_const (2 * es))
  rw [hder.deriv]
  field_simp
  ring

/-- With the channel charge set by Gauss's law at the front interface, its magnitude is C1 · (V1 − psi1), minus the film capacitance es/ts times the potential difference psi1 − P2, minus half the magnitude of the film's acceptor charge. -/
theorem channel_charge_from_surface_potentials (ts es rho psi1 Vb Cb Qp C1 V1 P2 Qch : ℝ) (hts : 0 < ts) (hes : 0 < es) (hrho : 0 < rho)
    (hpsi1 : 0 < psi1) (hVb : 0 < Vb) (hCb : 0 < Cb) (hQp : 0 < Qp) (hC1 : 0 < C1)
    (hV1 : 0 < V1)
    (eP2 : P2 = (Cb * Vb + es / ts * psi1 - rho * ts / 2 + Qp) / (es / ts + Cb))
    (eQch : Qch = C1 * (V1 - psi1) + es * deriv (fun x ↦ psi1 + ((Cb * Vb + es / ts * psi1 - rho * ts / 2 + Qp) / (es / ts + Cb) - psi1) * x / ts - rho * x * (ts - x) / (2 * es)) 0) :
    Qch = C1 * (V1 - psi1) - es / ts * (psi1 - P2) - rho * ts / 2 := by
  subst eQch eP2
  have hder : HasDerivAt (fun x ↦ psi1 + ((Cb * Vb + es / ts * psi1 - rho * ts / 2 + Qp) / (es / ts + Cb) - psi1) * x / ts - rho * x * (ts - x) / (2 * es)) _ 0 :=
    ((((hasDerivAt_id' _).const_mul ((Cb * Vb + es / ts * psi1 - rho * ts / 2 + Qp) / (es / ts + Cb) - psi1)).div_const ts).const_add psi1).fun_sub ((((hasDerivAt_id' _).const_mul rho).fun_mul ((hasDerivAt_id' _).const_sub ts)).div_const (2 * es))
  rw [hder.deriv]
  field_simp
  ring

/-- The surface generation velocity at interface hole density ps equals its value at zero hole density divided by 1 + szero · ps / (sn · nis). -/
theorem surface_generation_velocity_with_interface_holes (n1 nis ps sn sp ssurf szero : ℝ) (hn1 : 0 < n1) (hnis : 0 < nis) (hps : 0 < ps)
    (hsn : 0 < sn) (hsp : 0 < sp) (hne : n1 / sp + (0 + nis ^ 2 / n1) / sn ≠ 0)
    (hne1 : 1 + szero * ps / (sn * nis) ≠ 0)
    (essurf : ssurf = nis / (n1 / sp + (ps + nis ^ 2 / n1) / sn))
    (eszero : szero = nis / (n1 / sp + (0 + nis ^ 2 / n1) / sn)) :
    ssurf = szero / (1 + szero * ps / (sn * nis)) := by
  subst eszero essurf
  field_simp
  ring

end DepletedMosfetFilmSurfacePotentialsSheet
